import Mathlib

/-!
# Jain sequences and Hall conductivity of Dirac composite fermions

Spin-polarized electrons in the lowest Landau level, at filling ν in a magnetic field B, are described by Son's Dirac composite fermion action, taken as a postulate and treated in mean field. Units are ħ = e = 1, so e²/h = 1/(2π). The composite fermions have density B/(4π) and feel the field b = (1 − 2ν)B, so their signed filling factor is ν_ψ = 1/(2(1 − 2ν)). Filling their Dirac Landau levels up to and including level n gives ν_ψ = ±(n + 1/2), with the sign of b. An electric field E is accompanied by an emergent field E/(2ν_ψ), so the electron Hall conductivity is σ_xy = (1 − 1/(2ν_ψ))/(4π); multiplying by 2π expresses it in units of e²/h. The level index n is physically a non-negative integer; the theorems are algebraic identities for real n with nonzero denominators.
-/

open Real

namespace JainSequencesAndHallConductivityOf

/-- At electron filling ν = n/(2n + 1), the composite fermion filling factor 1/(2(1 − 2ν)) equals n + 1/2. -/
theorem dirac_filling_of_jain_sequence_below_half (n : ℝ) (hne : 2 * (1 - 2 * n / (2 * n + 1)) ≠ 0) (hne1 : 2 * n + 1 ≠ 0) :
    1 / (2 * (1 - 2 * n / (2 * n + 1))) = n + 1 / 2 := by
  field_simp
  ring

/-- At electron filling ν = (n + 1)/(2n + 1), the composite fermion filling factor 1/(2(1 − 2ν)) equals −(n + 1/2). -/
theorem dirac_filling_of_jain_sequence_above_half (n : ℝ) (hne : 2 * (1 - 2 * (n + 1) / (2 * n + 1)) ≠ 0) (hne1 : 2 * n + 1 ≠ 0) :
    1 / (2 * (1 - 2 * (n + 1) / (2 * n + 1))) = -(n + 1 / 2) := by
  field_simp
  ring

/-- For ν_ψ = n + 1/2, the expression 2π(1 − 1/(2ν_ψ))/(4π) for the Hall conductivity in units of e²/h equals n/(2n + 1). -/
theorem hall_conductivity_at_positive_dirac_filling (n : ℝ) (hne : 2 * (n + 1 / 2) ≠ 0) (hne1 : 2 * n + 1 ≠ 0) :
    2 * π * (1 - 1 / (2 * (n + 1 / 2))) / (4 * π) = n / (2 * n + 1) := by
  field_simp
  ring

/-- For ν_ψ = −(n + 1/2), the expression 2π(1 − 1/(2ν_ψ))/(4π) for the Hall conductivity in units of e²/h equals (n + 1)/(2n + 1). -/
theorem hall_conductivity_at_negative_dirac_filling (n : ℝ) (hne : 2 * (n + 1 / 2) ≠ 0) (hne1 : 2 * n + 1 ≠ 0) :
    2 * π * (1 + 1 / (2 * (n + 1 / 2))) / (4 * π) = (n + 1) / (2 * n + 1) := by
  field_simp
  ring

end JainSequencesAndHallConductivityOf
